import Mathlib

/-!
# Travelling saturation front in a cross-flow etch reactor

Gas flows steadily at mean speed uq through a channel of height hq, one wall being a wafer with nq sites per unit area. Mixing across the gap is instantaneous; axial diffusion is neglected. Each site irreversibly binds one molecule, at a rate first order in reactant density and free-site fraction, with rate constant kq. Channel and wafer start free of reactant; from time zero, a pulse holds the inlet number density at cq.

With xq the distance from the inlet and tq the time, X = nq·kq·xq/(hq·uq) is the scaled distance and T = kq·cq·(tq−xq/uq) the scaled time since local gas arrival. While the pulse passes, the coverage is θ = (exp(T)−1)/Δ and the reactant density relative to the inlet is φ = exp(T)/Δ, where Δ = exp(T)+exp(X)−1. The logistic front profile is f = exp(T)/(exp(T)+exp(X)).
-/

open Real

namespace TravellingSaturationFrontInACross

/-- At fixed X, the coverage grows at the rate ∂θ/∂T = exp(T + X)/Δ². -/
theorem coverage_growth_rate_closed_form (X T : ℝ) (hX : 0 < X) (hT : 0 < T) (hne : exp T + exp X - 1 ≠ 0)
    (hne1 : (exp T + exp X - 1) ^ 2 ≠ 0) :
    deriv (fun T ↦ (exp T - 1) / (exp T + exp X - 1)) T = exp (T + X) / (exp T + exp X - 1) ^ 2 := by
  have hder : HasDerivAt (fun T ↦ (exp T - 1) / (exp T + exp X - 1)) _ T :=
    ((hasDerivAt_id' _).exp.sub_const 1).fun_div (((hasDerivAt_id' _).exp.add_const (exp X)).sub_const 1) hne
  rw [hder.deriv]
  simp only [Real.exp_add, Real.exp_sub, Real.exp_neg]
  field_simp
  ring

/-- The coverage and the relative reactant density satisfy the surface rate equation ∂θ/∂T = φ(1 − θ) at fixed X. -/
theorem coverage_satisfies_surface_rate_equation (X T : ℝ) (hX : 0 < X) (hT : 0 < T) (hne : exp T + exp X - 1 ≠ 0) :
    deriv (fun T ↦ (exp T - 1) / (exp T + exp X - 1)) T = exp T / (exp T + exp X - 1) * (1 - (exp T - 1) / (exp T + exp X - 1)) := by
  have hder : HasDerivAt (fun T ↦ (exp T - 1) / (exp T + exp X - 1)) _ T :=
    ((hasDerivAt_id' _).exp.sub_const 1).fun_div (((hasDerivAt_id' _).exp.add_const (exp X)).sub_const 1) hne
  rw [hder.deriv]
  field_simp

/-- The relative reactant density and the coverage satisfy the gas depletion equation ∂φ/∂X = −φ(1 − θ) at fixed T. -/
theorem density_satisfies_gas_depletion_equation (X T : ℝ) (hX : 0 < X) (hT : 0 < T) (hne : exp T + exp X - 1 ≠ 0) :
    deriv (fun X ↦ exp T / (exp T + exp X - 1)) X = (-exp T) / (exp T + exp X - 1) * (1 - (exp T - 1) / (exp T + exp X - 1)) := by
  have hder : HasDerivAt (fun X ↦ exp T / (exp T + exp X - 1)) _ X :=
    (hasDerivAt_const _ (exp T)).fun_div (((hasDerivAt_id' _).exp.const_add (exp T)).sub_const 1) hne
  rw [hder.deriv]
  field_simp
  ring

/-- At the inlet, X = 0, the relative reactant density meets the boundary condition φ = 1. -/
theorem relative_density_is_one_at_inlet (T : ℝ) (hT : 0 < T) (hne : exp T + exp 0 - 1 ≠ 0) :
    exp T / (exp T + exp 0 - 1) = 1 := by
  norm_num

/-- The logistic front profile exceeds the coverage by f − θ = exp(X)/(Δ(Δ + 1)). -/
theorem logistic_profile_minus_coverage (X T : ℝ) (hX : 0 < X) (hT : 0 < T) (hne : exp T + exp X - 1 ≠ 0)
    (hne1 : (exp T + exp X - 1) * (exp T + exp X) ≠ 0) :
    exp T / (exp T + exp X) - (exp T - 1) / (exp T + exp X - 1) = exp X / ((exp T + exp X - 1) * (exp T + exp X)) := by
  field_simp
  ring

/-- The relative reactant density exceeds the logistic front profile by φ − f = exp(T)/(Δ(Δ + 1)). -/
theorem relative_density_minus_logistic_profile (X T : ℝ) (hX : 0 < X) (hT : 0 < T) (hne : exp T + exp X - 1 ≠ 0)
    (hne1 : (exp T + exp X - 1) * (exp T + exp X) ≠ 0) :
    exp T / (exp T + exp X - 1) - exp T / (exp T + exp X) = exp T / ((exp T + exp X - 1) * (exp T + exp X)) := by
  field_simp
  ring

/-- In laboratory variables, X − T equals the travelling coordinate (xq − v·tq)/w, with front speed v = uq·hq·cq/(nq + hq·cq) and length scale w = hq·uq/(kq·(nq + hq·cq)). -/
theorem scaled_distance_minus_time_is_travelling_coordinate (xq kq cq uq hq nq tq : ℝ) (hxq : 0 < xq) (hkq : 0 < kq) (hcq : 0 < cq) (huq : 0 < uq)
    (hhq : 0 < hq) (hnq : 0 < nq) (htq : 0 < tq) :
    nq * kq * xq / (hq * uq) - kq * cq * (tq - xq / uq) = (xq - tq * uq * hq * cq / (nq + hq * cq)) / (hq * uq / (kq * (nq + hq * cq))) := by
  field_simp
  ring

/-- At X > 0, the ratio of the remaining to the consumed fraction of the reactant is φ/(1 − φ) = exp(T)/(exp(X) − 1). -/
theorem ratio_of_remaining_to_consumed_reactant (X T : ℝ) (hX : 0 < X) (hT : 0 < T) (hne : 1 - exp T / (exp T + exp X - 1) ≠ 0)
    (hne1 : exp T + exp X - 1 ≠ 0) (hne2 : exp X - 1 ≠ 0) :
    exp T / (exp T + exp X - 1) / (1 - exp T / (exp T + exp X - 1)) = exp T / (exp X - 1) := by
  grind

end TravellingSaturationFrontInACross
